import Mathlib

/-!
# Net acidity across the diffusion layer of a buffered bath

Hydrogen evolves at a cathode in a bath buffered by a monoprotic pair HB/B. A stagnant layer separates the cathode surface from the well-mixed bath. Transport through it is steady, one-dimensional and purely diffusive, acid–base reactions are at equilibrium, and the total buffer concentration Cs is uniform. Activity coefficients are set to one.

DHs, DOs and DBs are the diffusivities of H⁺, of OH⁻ and of both buffer forms. Ks is the acid constant [H⁺][B]/[HB], and Ws is the ionic product [H⁺][OH⁻]. The proton concentration is u at the cathode surface and v in the bath. The symbol rhs stands for the sum of a proton, a hydroxide and a buffer term, the last written with the fractions Ks/(Ks + u) and Ks/(Ks + v) of buffer present as B. The ratio q is u/Ks.
-/

open Real

namespace NetAcidityAcrossTheDiffusionLayer

/-- The net acidity, H⁺ plus HB minus OH⁻ with each concentration weighted by its diffusivity, differs between bath and surface by the sum of the proton, hydroxide and buffer terms. -/
theorem weighted_net_acidity_difference_eq_sum_of_carrier_terms (DHs DOs DBs Ks Ws Cs u v rhs : ℝ) (hDHs : 0 < DHs) (hDOs : 0 < DOs) (hDBs : 0 < DBs)
    (hKs : 0 < Ks) (hWs : 0 < Ws) (hCs : 0 < Cs) (hu : 0 < u) (hv : 0 < v)
    (erhs : rhs = DHs * (v - u) + DOs * Ws * (1 / u - 1 / v) + DBs * Cs * (Ks / (Ks + u) - Ks / (Ks + v))) :
    DHs * v + DBs * Cs * v / (Ks + v) - DOs * Ws / v - (DHs * u + DBs * Cs * u / (Ks + u) - DOs * Ws / u) = rhs := by
  subst erhs
  field_simp
  ring

/-- For a positive ratio q of surface proton concentration to acid constant, (1 + q)² minus 4q equals the square (1 − q)². -/
theorem one_add_ratio_sq_sub_four_ratio_eq_sq (q : ℝ) (hq : 0 < q) :
    (1 + q) ^ 2 - 4 * q = (1 - q) ^ 2 := by
  ring

end NetAcidityAcrossTheDiffusionLayer
